import Mathlib

/-!
# Inversion charge and pinch-off voltage in the EKV model of a MOSFET

Consider a long n-channel MOSFET with a gradual channel, a uniformly doped body in the depletion approximation, and a sheet of Boltzmann electrons. At fixed gate voltage, the inversion charge per area has magnitude Q = C_ox[ψ_P − ψ_s + γ(√ψ_P − √ψ_s)]. Here C_ox is the oxide capacitance per area, γ the body-effect coefficient, ψ_s the surface potential, and ψ_P its pinch-off value, where Q = 0. The slope factor is n = 1 + γ/(2√ψ_P). With the sheet thickness set by the depletion field at pinch-off, the pinch-off voltage is V_P = ψ_P − 2φ_F − φ_t ln(2n/(n − 1)), where φ_t is the thermal voltage and φ_F the body's constant Fermi potential. Note that 2n/(n − 1) = 2 + 4√ψ_P/γ.

In the theorems, g = γ, a = √ψ_P, b = √ψ_s, z = ψ_P and p = φ_t, all positive.
-/

open Real

namespace InversionChargeAndPinchOffVoltage

/-- The inversion charge divided by the oxide capacitance, ψ_P − ψ_s + γ(√ψ_P − √ψ_s), equals the linear term n(ψ_P − ψ_s) plus the remainder (n − 1)(√ψ_P − √ψ_s)². -/
theorem inversion_charge_eq_linear_term_add_remainder (a b g : ℝ) (ha : 0 < a) (hb : 0 < b) (hg : 0 < g) :
    a ^ 2 - b ^ 2 + g * (a - b) = (1 + g / (2 * a)) * (a ^ 2 - b ^ 2) + g / (2 * a) * (a - b) ^ 2 := by
  field_simp
  ring

/-- The derivative with respect to ψ_P of ψ_P − φ_t ln(2 + 4√ψ_P/γ), which is the pinch-off voltage V_P plus the constant 2φ_F, equals 1 − φ_t/(2nψ_P). -/
theorem deriv_pinch_off_voltage_wrt_pinch_off_surface_potential (g p z : ℝ) (hg : 0 < g) (hp : 0 < p) (hz : 0 < z) :
    deriv (fun z ↦ z - p * log (2 + 4 * √z / g)) z = 1 - p / (2 * (1 + g / (2 * √z)) * z) := by
  have hder : HasDerivAt (fun z ↦ z - p * log (2 + 4 * √z / g)) _ z :=
    (hasDerivAt_id' _).fun_sub (((((((hasDerivAt_id' _).sqrt (by positivity)).const_mul 4).div_const g).const_add 2).log (by positivity)).const_mul p)
  rw [hder.deriv]
  grind

end InversionChargeAndPinchOffVoltage
